import Mathlib

/-!
# The fraction of NiAB after ligand exchange in a two-site model

An ideal gas of monomeric nickel complexes with diketonate ligands A and B equilibrates: NiA₂ + NiB₂ ⇌ 2 NiAB. For mole fractions a, b, y of NiA₂, NiB₂, NiAB, the fraction of A ligands is x = a+y/2 and the equilibrium constant is Kq = y²/(ab). With p = 4x(1−x) and Sq = √(1+p(4/Kq−1)), the equilibrium NiAB fraction is taken as yg = p/(1+Sq).

Each nickel atom has two equivalent sites. The states AA, AB, BA, BB have molar free energies g_AA, g_AB = g_BA, g_BB and relative weights z², wz, wz, 1, whose sum is the partition function Xi. Here w = exp[−(2g_AB−g_AA−g_BB)/(2RT)] and z = exp[(μ−(g_AA−g_BB)/2)/(RT)], where μ is the chemical potential of A minus that of B, R the gas constant and T the temperature. Thus a = z²/Xi, y = 2wz/Xi and b = 1/Xi.
-/

open Real

namespace TheFractionOfNiabAfterLigand

/-- The derivative of ln Xi with respect to w at fixed z, multiplied by w, equals the NiAB fraction 2wz/Xi. -/
theorem w_deriv_log_partition_eq_mixed_fraction (w z Xi : ℝ) (hw : 0 < w) (hz : 0 < z) (eXi : Xi = 1 + 2 * w * z + z ^ 2) :
    w * deriv (fun w ↦ log (1 + 2 * w * z + z ^ 2)) w = 2 * w * z / Xi := by
  subst eXi
  have hder : HasDerivAt (fun w ↦ log (1 + 2 * w * z + z ^ 2)) _ w :=
    (((((hasDerivAt_id' _).const_mul 2).mul_const z).const_add 1).add_const (z ^ 2)).log (by positivity)
  rw [hder.deriv]
  ring

/-- With the mole fractions of the two-site model, the ratio y²/(ab) equals 4w², independent of z. -/
theorem equilibrium_constant_eq_four_w_sq (w z Xi : ℝ) (hw : 0 < w) (hz : 0 < z) (eXi : Xi = 1 + 2 * w * z + z ^ 2) :
    (2 * w * z / Xi) ^ 2 / (z ^ 2 / Xi * (1 / Xi)) = 4 * w ^ 2 := by
  subst eXi
  field_simp
  ring

/-- The covariance of A occupancy on the two sites, written as the NiA₂ fraction x − yg/2 minus x², equals x(1−x)(Sq−1)/(Sq+1). -/
theorem site_covariance_closed_form (x Kq p Sq yg : ℝ) (hx : 0 < x) (hKq : 0 < Kq) (hne : 1 + Sq ≠ 0) (hne1 : Sq + 1 ≠ 0)
    (ep : p = 4 * x * (1 - x)) (eSq : Sq = √(1 + p * (4 / Kq - 1))) (eyg : yg = p / (1 + Sq)) :
    x - yg / 2 - x ^ 2 = x * (1 - x) * (Sq - 1) / (Sq + 1) := by
  subst eyg eSq ep
  field_simp
  ring

end TheFractionOfNiabAfterLigand
